import Mathlib

/-!
# Pseudo-hydrogen termination of tetrahedral crystals: electron count and potential drop

In a tetrahedral crystal, every atom has four bonds, each joining an A atom (N valence electrons) to a B atom (8 − N). Cut bonds are closed by terminators, one-bond atoms whose nuclear charge in units of e equals their number of electrons. Each bond holds two electrons.

A cluster has nA atoms A, nB atoms B and b internal bonds, so 4·nA − b and 4·nB − b bonds are terminated.

A slab has (111) faces, bond length d, area S per surface cell and no field outside. Terminators of nuclear charge q close its A face. Inside, the bond charge has tetrahedral symmetry, with its centroid on each bond at distance bt·d from the A atom. The planar-averaged potential drop over one interior period, from an A plane inwards to the next, is drop, in units of e·d/(ε₀S).
-/

open Real

namespace PseudoHydrogenTerminationOfTetrahedralCrystals

/-- With terminators of nuclear charge 2 − N/4 on A and 2 − (8 − N)/4 on B, the neutral atoms of the cluster together supply exactly two valence electrons for each internal or terminated bond. -/
theorem valence_electrons_eq_two_per_bond (N nA nB b : ℝ) (hN : 0 < N) (hnA : 0 < nA) (hnB : 0 < nB) (hb : 0 < b) :
    N * nA + (8 - N) * nB + (2 - N / 4) * (4 * nA - b) + (2 - (8 - N) / 4) * (4 * nB - b) = 2 * (b + (4 * nA - b) + (4 * nB - b)) := by
  ring

/-- The contributions of the four intervals of one period add up to a potential drop of (4q + N − 8)/3, whatever the position bt of the bond centroids. -/
theorem potential_drop_over_period_eq (N q bt drop : ℝ) (hN : 0 < N) (hq : 0 < q) (hbt : 0 < bt)
    (edrop : drop = bt / 3 * (q - 2 + N) + (1 - bt) / 3 * (q - 8 + N) + (1 - bt) * q + bt * (q - 2)) :
    drop = (4 * q + N - 8) / 3 := by
  subst edrop
  ring

end PseudoHydrogenTerminationOfTetrahedralCrystals
